import Mathlib

/-!
# Resist ashing from a cold start: wafer warm-up and the Arrhenius rate deficit

O atoms ash a resist on a wafer that starts colder than its steady temperature by ds. Wafer and resist share one temperature at time tt. The wafer, with heat capacity per area Cs, absorbs heat flux qs and exchanges heat with a stage through coefficient hs, all constant. In the heat balance, Ts is the stage temperature, so the steady temperature is Ts + qs/hs. In the Arrhenius exponent, Ts is instead the steady temperature itself.

The ashing rate follows an Arrhenius law with constant prefactor and activation energy Es; ks is Boltzmann's constant, and es is Es/(ks × steady temperature). Both u and w denote the fraction by which the wafer's temperature lies below its steady value. The depth lost to the cold start is proportional to the integral over u of (1 − exp(−es·u/(1 − u)))/u, an integrand at most es/(1 − u) for 0 < u < 1.
-/

open Real

namespace ResistAshingFromAColdStart

/-- The wafer temperature θ = Ts + qs/hs − ds·exp(−hs·tt/Cs), with Ts the stage temperature, satisfies the heat balance Cs·dθ/d(tt) = qs − hs·(θ − Ts) at every time tt > 0. -/
theorem exponential_warm_up_satisfies_heat_balance (tt Cs hs qs Ts ds : ℝ) (htt : 0 < tt) (hCs : 0 < Cs) (hhs : 0 < hs) (hqs : 0 < qs)
    (hTs : 0 < Ts) (hds : 0 < ds) :
    Cs * deriv (fun tt ↦ Ts + qs / hs - ds * exp ((-hs) * tt / Cs)) tt = qs - hs * (Ts + qs / hs - ds * exp ((-hs) * tt / Cs) - Ts) := by
  have hder : HasDerivAt (fun tt ↦ Ts + qs / hs - ds * exp ((-hs) * tt / Cs)) _ tt :=
    ((((hasDerivAt_id' _).const_mul (-hs)).div_const Cs).exp.const_mul ds).const_sub (Ts + qs / hs)
  rw [hder.deriv]
  field_simp
  ring

/-- At the temperature θ = Ts·(1 − u), with Ts the steady temperature, the negated Arrhenius exponent (Es/ks)·(1/θ − 1/Ts) equals (Es/(ks·Ts))·u/(1 − u). -/
theorem arrhenius_exponent_in_fractional_temperature_deficit (Ts Es ks u : ℝ) (hTs : 0 < Ts) (hEs : 0 < Es) (hks : 0 < ks) (hu : 0 < u)
    (hne : Ts * (1 - u) ≠ 0) (hne1 : 1 - u ≠ 0) :
    Es / ks * (1 / (Ts * (1 - u)) - 1 / Ts) = Es / (ks * Ts) * u / (1 - u) := by
  field_simp
  ring

/-- The fractional deficit of the ashing rate, 1 − exp(−es·u/(1 − u)), has derivative es with respect to u at u = 0. -/
theorem slope_of_fractional_rate_deficit_at_steady_temperature (es : ℝ) (hes : 0 < es) :
    deriv (fun u ↦ 1 - exp ((-es) * u / (1 - u))) 0 = es := by
  have hder : HasDerivAt (fun u ↦ 1 - exp ((-es) * u / (1 - u))) _ 0 :=
    (((hasDerivAt_id' _).const_mul (-es)).fun_div ((hasDerivAt_id' _).const_sub 1) (by positivity)).exp.const_sub 1
  rw [hder.deriv]
  norm_num

/-- For w > 0 and w ≠ 1, the derivative of −es·ln|1 − w| with respect to w is es/(1 − w). -/
theorem antiderivative_of_deficit_integrand_bound (es w : ℝ) (hes : 0 < es) (hw : 0 < w) (hne : 1 - w ≠ 0) :
    deriv (fun w ↦ (-es) * log (1 - w)) w = es / (1 - w) := by
  have hder : HasDerivAt (fun w ↦ (-es) * log (1 - w)) _ w :=
    (((hasDerivAt_id' _).const_sub 1).log hne).const_mul (-es)
  rw [hder.deriv]
  ring

end ResistAshingFromAColdStart
